import Mathlib

/-!
# Germanium enrichment of a silicon-germanium film by local oxidation

A silicon-germanium film is thinned by oxidation through a mask window. Only silicon is oxidised, and no atoms cross the sides or bottom of the film column below the window. All film atoms have equal volume, except in the last theorem, where a germanium atom has rho times the volume of a silicon atom.

Hi and Hf are the initial and final film thicknesses, xi and xf the initial and final atomic germanium fractions. X is the grown oxide thickness and r the oxide thickness grown per film thickness consumed, so Hf = Hi − X/r and xf = xi·Hi/Hf. Q is the germanium content xi·Hi where this product is held fixed, y a prescribed final thickness, s a common scale factor and d a surplus of initial thickness. phi is the germanium volume fraction and xat the corresponding atomic fraction.
-/

open Real

namespace GermaniumEnrichmentOfASiliconGermanium

/-- At fixed initial thickness and initial germanium fraction, the relative change of the final germanium fraction per unit of oxide thickness is 1/(r·Hf). -/
theorem relative_sensitivity_to_oxide_thickness (xi Hi X r Hf xf : ℝ) (hxi : 0 < xi) (hHi : 0 < Hi) (hX : 0 < X) (hr : 0 < r)
    (hne : Hf ≠ 0) (hne1 : xf ≠ 0) (hne2 : Hi - X / r ≠ 0) (hne3 : r * Hf ≠ 0)
    (eHf : Hf = Hi - X / r) (exf : xf = xi * Hi / Hf) :
    deriv (fun X ↦ xi * Hi / (Hi - X / r)) X / xf = 1 / (r * Hf) := by
  subst exf eHf
  have hder : HasDerivAt (fun X ↦ xi * Hi / (Hi - X / r)) _ X :=
    (hasDerivAt_const _ (xi * Hi)).fun_div (((hasDerivAt_id' _).div_const r).const_sub Hi) hne2
  rw [hder.deriv]
  field_simp
  ring

/-- At fixed oxide thickness and initial germanium fraction, the relative change of the final germanium fraction per unit of initial film thickness is −(1/Hf − 1/Hi). -/
theorem relative_sensitivity_to_initial_thickness_at_fixed_oxide (xi Hi X r Hf xf : ℝ) (hxi : 0 < xi) (hHi : 0 < Hi) (hX : 0 < X) (hr : 0 < r)
    (hne : Hf ≠ 0) (hne1 : xf ≠ 0) (hne2 : Hi - X / r ≠ 0) (eHf : Hf = Hi - X / r)
    (exf : xf = xi * Hi / Hf) :
    deriv (fun Hi ↦ xi * Hi / (Hi - X / r)) Hi / xf = -(1 / Hf - 1 / Hi) := by
  subst exf eHf
  have hder : HasDerivAt (fun Hi ↦ xi * Hi / (Hi - X / r)) _ Hi :=
    ((hasDerivAt_id' _).const_mul xi).fun_div ((hasDerivAt_id' _).sub_const (X / r)) hne2
  rw [hder.deriv]
  grind

/-- At fixed oxide thickness and germanium content Q, the relative change of the final germanium fraction per unit of initial film thickness is −1/Hf. -/
theorem relative_sensitivity_to_initial_thickness_at_fixed_germanium_content (Hi X r Q Hf : ℝ) (hHi : 0 < Hi) (hX : 0 < X) (hr : 0 < r) (hQ : 0 < Q)
    (hne : Q / (Hi - X / r) ≠ 0) (hne1 : Hi - X / r ≠ 0) (hne2 : Hf ≠ 0)
    (eHf : Hf = Hi - X / r) :
    deriv (fun Hi ↦ Q / (Hi - X / r)) Hi / (Q / (Hi - X / r)) = (-1) / Hf := by
  subst eHf
  have hder : HasDerivAt (fun Hi ↦ Q / (Hi - X / r)) _ Hi :=
    (hasDerivAt_const _ Q).fun_div ((hasDerivAt_id' _).sub_const (X / r)) hne1
  rw [hder.deriv]
  field_simp
  ring

/-- At prescribed final thickness y and fixed initial germanium fraction, the relative change of the final germanium fraction per unit of initial film thickness is 1/Hi. -/
theorem relative_sensitivity_to_initial_thickness_at_fixed_final_thickness (xi Hi y : ℝ) (hxi : 0 < xi) (hHi : 0 < Hi) (hy : 0 < y) :
    deriv (fun Hi ↦ xi * Hi / y) Hi / (xi * Hi / y) = 1 / Hi := by
  have hder : HasDerivAt (fun Hi ↦ xi * Hi / y) _ Hi :=
    ((hasDerivAt_id' _).const_mul xi).div_const y
  rw [hder.deriv]
  field_simp

/-- The relative change of the final germanium fraction per relative change of the oxide thickness is Hi/Hf − 1, to first order and at fixed initial thickness and initial germanium fraction. -/
theorem oxide_thickness_error_amplification_factor (xi Hi X r Hf xf : ℝ) (hxi : 0 < xi) (hHi : 0 < Hi) (hX : 0 < X) (hr : 0 < r)
    (hne : Hf ≠ 0) (hne1 : xf ≠ 0) (hne2 : Hi - X / r ≠ 0) (eHf : Hf = Hi - X / r)
    (exf : xf = xi * Hi / Hf) :
    X * deriv (fun X ↦ xi * Hi / (Hi - X / r)) X / xf = Hi / Hf - 1 := by
  subst exf eHf
  have hder : HasDerivAt (fun X ↦ xi * Hi / (Hi - X / r)) _ X :=
    (hasDerivAt_const _ (xi * Hi)).fun_div (((hasDerivAt_id' _).div_const r).const_sub Hi) hne2
  rw [hder.deriv]
  grind

/-- The relative change of the final germanium fraction per relative change of the initial film thickness is −(Hi/Hf − 1), to first order and at fixed oxide thickness and initial germanium fraction. -/
theorem initial_thickness_error_amplification_factor (xi Hi X r Hf xf : ℝ) (hxi : 0 < xi) (hHi : 0 < Hi) (hX : 0 < X) (hr : 0 < r)
    (hne : Hf ≠ 0) (hne1 : xf ≠ 0) (hne2 : Hi - X / r ≠ 0) (eHf : Hf = Hi - X / r)
    (exf : xf = xi * Hi / Hf) :
    Hi * deriv (fun Hi ↦ xi * Hi / (Hi - X / r)) Hi / xf = -(Hi / Hf - 1) := by
  subst exf eHf
  have hder : HasDerivAt (fun Hi ↦ xi * Hi / (Hi - X / r)) _ Hi :=
    ((hasDerivAt_id' _).const_mul xi).fun_div ((hasDerivAt_id' _).sub_const (X / r)) hne2
  rw [hder.deriv]
  grind

/-- If the initial film thickness and the oxide thickness are both multiplied by the same positive factor s, the final germanium fraction stays the same. -/
theorem final_fraction_unchanged_by_common_thickness_scaling (xi Hi X r s Hf xf : ℝ) (hxi : 0 < xi) (hHi : 0 < Hi) (hX : 0 < X) (hr : 0 < r)
    (hs : 0 < s) (hne : Hf ≠ 0) (hne1 : s * Hi - s * X / r ≠ 0) (eHf : Hf = Hi - X / r)
    (exf : xf = xi * Hi / Hf) :
    xi * (s * Hi) / (s * Hi - s * X / r) = xf := by
  subst exf eHf
  field_simp

/-- If the film starts too thick by d and the oxide thickness is unchanged, the relative change of the final germanium fraction is exactly −d·(1/Hf − 1/Hi)/(1 + d/Hf). -/
theorem exact_relative_change_for_initial_thickness_surplus (xi Hi X r d Hf xf : ℝ) (hxi : 0 < xi) (hHi : 0 < Hi) (hX : 0 < X) (hr : 0 < r)
    (hd : 0 < d) (hne : Hf ≠ 0) (hne1 : xf ≠ 0) (hne2 : Hi + d - X / r ≠ 0)
    (hne3 : 1 + d / Hf ≠ 0) (eHf : Hf = Hi - X / r) (exf : xf = xi * Hi / Hf) :
    xi * (Hi + d) / (Hi + d - X / r) / xf - 1 = (-d) * (1 / Hf - 1 / Hi) / (1 + d / Hf) := by
  subst exf eHf
  grind

/-- For a fixed ratio rho of the atomic volumes, the relative change of the atomic germanium fraction per relative change of the volume fraction phi is rho/(phi + rho·(1 − phi)), to first order. -/
theorem relative_sensitivity_of_atomic_fraction_to_volume_fraction (phi rho xat : ℝ) (hphi : 0 < phi) (hrho : 0 < rho) (hne : phi + rho * (1 - phi) ≠ 0)
    (hne1 : xat ≠ 0) (exat : xat = phi / (phi + rho * (1 - phi))) :
    phi * deriv (fun phi ↦ phi / (phi + rho * (1 - phi))) phi / xat = rho / (phi + rho * (1 - phi)) := by
  subst exat
  have hder : HasDerivAt (fun phi ↦ phi / (phi + rho * (1 - phi))) _ phi :=
    (hasDerivAt_id' _).fun_div ((hasDerivAt_id' _).fun_add (((hasDerivAt_id' _).const_sub 1).const_mul rho)) hne
  rw [hder.deriv]
  field_simp
  ring

end GermaniumEnrichmentOfASiliconGermanium
